import Mathlib

/-!
# Mean-square displacement of a tracer per vacancy encounter: slow and fast exchange

An indium tracer in the top layer of Cu(100), a square net, exchanges places with a vacancy, possibly several times before the vacancy is lost. This bunch of exchanges is an encounter. The vacancy swaps with each neighbouring Cu atom at rate ν and with the tracer at rate wν; x = 1/w. With tracer exchange switched off, let the vacancy start on one of the tracer's four neighbour sites. Then aa is ν times the mean total time it spends on these four sites, and bb is ν times the difference between the mean times on the starting site and on the opposite one. Both are positive and do not depend on w. The mean-square displacement of the tracer per encounter, divided by the squared jump length, is taken as (1 + w·aa)/(1 + 2·w·bb), or equivalently (x + aa)/(x + 2·bb).
-/

open Real

namespace MeanSquareDisplacementOfATracer

/-- The derivative with respect to w of the mean-square displacement per encounter, in units of the squared jump length, is aa − 2·bb at w = 0. -/
theorem deriv_reduced_mean_square_displacement_at_w_zero (aa bb : ℝ) (haa : 0 < aa) (hbb : 0 < bb) (hne : 1 + 2 * 0 * bb ≠ 0) :
    deriv (fun w ↦ (1 + w * aa) / (1 + 2 * w * bb)) 0 = aa - 2 * bb := by
  have hder : HasDerivAt (fun w ↦ (1 + w * aa) / (1 + 2 * w * bb)) _ 0 :=
    (((hasDerivAt_id' _).mul_const aa).const_add 1).fun_div ((((hasDerivAt_id' _).const_mul 2).mul_const bb).const_add 1) (by positivity)
  rw [hder.deriv]
  ring

/-- As a function of x = 1/w, the mean-square displacement per encounter, in units of the squared jump length, has the derivative −(aa − 2·bb)/(4·bb²) at x = 0. -/
theorem deriv_reduced_mean_square_displacement_at_inverse_w_zero (aa bb : ℝ) (haa : 0 < aa) (hbb : 0 < bb) (hne : 0 + 2 * bb ≠ 0) :
    deriv (fun x ↦ (x + aa) / (x + 2 * bb)) 0 = (-(aa - 2 * bb)) / (4 * bb ^ 2) := by
  have hder : HasDerivAt (fun x ↦ (x + aa) / (x + 2 * bb)) _ 0 :=
    ((hasDerivAt_id' _).add_const aa).fun_div ((hasDerivAt_id' _).add_const (2 * bb)) (by positivity)
  rw [hder.deriv]
  ring

end MeanSquareDisplacementOfATracer
